import Mathlib

/-!
# Moisture profiles at the sealed face of a drying layer

A moulding compound layer is bonded to copper on one face and dries through the other, which is held at zero humidity. The copper is taken as impermeable, the diffusion as one-dimensional and the diffusivity as constant. In the theorems, ell is the thickness of the layer, d the diffusivity of moisture, s the time since drying began, and x the distance from the copper face. Two late-time concentration profiles are considered, each with its constant amplitude set to 1. The sine profile belongs to a slab of thickness ell that dries through both faces. The cosine profile is the slowest-decaying mode of a layer of thickness ell that is sealed at x = 0 and dry at x = ell.
-/

open Real

namespace MoistureProfilesAtTheSealedFace

/-- For the sine profile, the diffusive flux at the copper face, −d times the concentration gradient at x = 0, equals −(π d/ell) exp(−π² d s/ell²). -/
theorem sine_profile_flux_at_copper_face (ell d s : ℝ) (hell : 0 < ell) (hd : 0 < d) (hs : 0 < s) :
    (-d) * deriv (fun x ↦ sin (π * x / ell) * exp ((-π ^ 2) * d * s / ell ^ 2)) 0 = (-π) * d / ell * exp ((-π ^ 2) * d * s / ell ^ 2) := by
  have hder : HasDerivAt (fun x ↦ sin (π * x / ell) * exp ((-π ^ 2) * d * s / ell ^ 2)) _ 0 :=
    (((hasDerivAt_id' _).const_mul π).div_const ell).sin.mul_const (exp ((-π ^ 2) * d * s / ell ^ 2))
  rw [hder.deriv]
  simp
  ring

/-- For the cosine profile, the concentration gradient with respect to x vanishes at the copper face x = 0. -/
theorem cosine_profile_gradient_zero_at_copper_face (ell d s : ℝ) (hell : 0 < ell) (hd : 0 < d) (hs : 0 < s) :
    deriv (fun x ↦ cos (π * x / (2 * ell)) * exp ((-π ^ 2) * d * s / (4 * ell ^ 2))) 0 = 0 := by
  have hder : HasDerivAt (fun x ↦ cos (π * x / (2 * ell)) * exp ((-π ^ 2) * d * s / (4 * ell ^ 2))) _ 0 :=
    (((hasDerivAt_id' _).const_mul π).div_const (2 * ell)).cos.mul_const (exp ((-π ^ 2) * d * s / (4 * ell ^ 2)))
  rw [hder.deriv]
  norm_num

end MoistureProfilesAtTheSealedFace
